import Mathlib

/-!
# Vacancy transport and rate constants in GeO₂ growth

Germanium oxidises as oxygen vacancies of charge +z|e| cross the GeO₂ film. Vacancies and electrons are dilute and obey the Einstein relation; Dv and De are their diffusivities. Cv is the vacancy concentration; local neutrality makes the electron concentration z·Cv. Distance runs from the gas surface toward the Ge: gr is the derivative of Cv with respect to this distance, and fld = |e|E/(k_B·T), with E the electric field in that direction and T the temperature.

The thickness follows x = κ√t, with rate constant κ². Within one run, xa, xb, xc are thicknesses at times ta, tb, tc; least squares with equal errors gives κ = (xa√ta+xb√tb+xc√tc)/(ta+tb+tc). Three runs at different oxygen pressures have rate constants ka, kb, kc; the ratio wsym = (ka−kc)/(ka−kb) serves to determine z.
-/

open Real

namespace VacancyTransportAndRateConstantsIn

/-- For positive z, Dv, De and Cv, and a vacancy concentration rising toward the Ge (gr > 0), the field fld = −(De − Dv)·gr/((De + z·Dv)·Cv) makes z times the vacancy flux equal to the electron flux, so no net current flows. -/
theorem ambipolar_field_gives_zero_current (z Dv De Cv gr fld : ℝ) (hz : 0 < z) (hDv : 0 < Dv) (hDe : 0 < De) (hCv : 0 < Cv)
    (hgr : 0 < gr) (efld : fld = (-(De - Dv)) * gr / ((De + z * Dv) * Cv)) :
    z * ((-Dv) * gr + z * Dv * Cv * fld) = (-De) * z * gr - De * z * Cv * fld := by
  subst efld
  field_simp
  ring

/-- For positive thicknesses and times, the squared partial derivatives of the least-squares estimate κ with respect to the three thicknesses xa, xb, xc sum to 1/(ta + tb + tc). -/
theorem sum_of_squared_kappa_sensitivities_eq_inverse_total_time (xa xb xc ta tb tc : ℝ) (hxa : 0 < xa) (hxb : 0 < xb) (hxc : 0 < xc) (hta : 0 < ta)
    (htb : 0 < tb) (htc : 0 < tc) :
    (deriv (fun xa ↦ (xa * √ta + xb * √tb + xc * √tc) / (ta + tb + tc)) xa) ^ 2 + (deriv (fun xb ↦ (xa * √ta + xb * √tb + xc * √tc) / (ta + tb + tc)) xb) ^ 2 + (deriv (fun xc ↦ (xa * √ta + xb * √tb + xc * √tc) / (ta + tb + tc)) xc) ^ 2 = 1 / (ta + tb + tc) := by
  have hder1 : HasDerivAt (fun xa ↦ (xa * √ta + xb * √tb + xc * √tc) / (ta + tb + tc)) _ xa :=
    ((((hasDerivAt_id' _).mul_const (√ta)).add_const (xb * √tb)).add_const (xc * √tc)).div_const (ta + tb + tc)
  have hder2 : HasDerivAt (fun xb ↦ (xa * √ta + xb * √tb + xc * √tc) / (ta + tb + tc)) _ xb :=
    ((((hasDerivAt_id' _).mul_const (√tb)).const_add (xa * √ta)).add_const (xc * √tc)).div_const (ta + tb + tc)
  have hder3 : HasDerivAt (fun xc ↦ (xa * √ta + xb * √tb + xc * √tc) / (ta + tb + tc)) _ xc :=
    (((hasDerivAt_id' _).mul_const (√tc)).const_add (xa * √ta + xb * √tb)).div_const (ta + tb + tc)
  rw [hder1.deriv, hder2.deriv, hder3.deriv]
  grind

/-- For positive rate constants with ka ≠ kb, the derivative of the ratio wsym with respect to ka, at fixed kb and kc, is (1 − wsym)/(ka − kb). -/
theorem rate_constant_ratio_deriv_wrt_ka (ka kb kc wsym : ℝ) (hka : 0 < ka) (hkb : 0 < kb) (hkc : 0 < kc) (hne : ka - kb ≠ 0)
    (ewsym : wsym = (ka - kc) / (ka - kb)) :
    deriv (fun ka ↦ (ka - kc) / (ka - kb)) ka = (1 - wsym) / (ka - kb) := by
  subst ewsym
  have hder : HasDerivAt (fun ka ↦ (ka - kc) / (ka - kb)) _ ka :=
    ((hasDerivAt_id' _).sub_const kc).fun_div ((hasDerivAt_id' _).sub_const kb) hne
  rw [hder.deriv]
  field_simp

/-- For positive rate constants with ka ≠ kb, the derivative of the ratio wsym with respect to kb, at fixed ka and kc, is wsym/(ka − kb). -/
theorem rate_constant_ratio_deriv_wrt_kb (ka kb kc wsym : ℝ) (hka : 0 < ka) (hkb : 0 < kb) (hkc : 0 < kc) (hne : ka - kb ≠ 0)
    (ewsym : wsym = (ka - kc) / (ka - kb)) :
    deriv (fun kb ↦ (ka - kc) / (ka - kb)) kb = wsym / (ka - kb) := by
  subst ewsym
  have hder : HasDerivAt (fun kb ↦ (ka - kc) / (ka - kb)) _ kb :=
    (hasDerivAt_const _ (ka - kc)).fun_div ((hasDerivAt_id' _).const_sub ka) hne
  rw [hder.deriv]
  field_simp
  ring

end VacancyTransportAndRateConstantsIn
